import Mathlib

/-!
# Surface-state resonance in glancing electron diffraction: the resonance parabola and relativistic factors

Fast electrons strike a crystal surface at a glancing angle and obey the Klein–Gordon equation; spin and inelastic scattering are neglected. Es is the kinetic energy, Ms the rest energy mc², and Vs the potential energy. The Lorentz factor is γ = 1 + Es/Ms, and the vacuum wavenumber k satisfies ħck = √(Es(Es + 2Ms)).

The incident wavevector is (kx, ky, −kz), with x along an atomic row and z the outward normal, so k² = kx² + ky² + kz². A surface reciprocal vector of length gs along y gives a side beam with parallel wavevector (kx, ky + gs). A surface state of binding energy E_b has decay constant kap, with kap² = 2γmE_b/ħ². For weak coupling, the side beam is trapped in this state (resonance) when kx² + (ky + gs)² = k² + kap². Setting kap = 0 gives the emergence condition. All variables are taken positive.
-/

open Real

namespace SurfaceStateResonanceInGlancingElectron

/-- The Klein–Gordon term (Es + Ms − Vs)² − Ms² equals the vacuum term Es(Es + 2Ms), minus 2γ·Ms·Vs, plus Vs². -/
theorem klein_gordon_energy_term_expansion (Es Ms Vs : ℝ) (hEs : 0 < Es) (hMs : 0 < Ms) (hVs : 0 < Vs) :
    (Es + Ms - Vs) ^ 2 - Ms ^ 2 = Es * (Es + 2 * Ms) - 2 * (1 + Es / Ms) * Ms * Vs + Vs ^ 2 := by
  field_simp
  ring

/-- The mismatch k² − (kx² + (ky + gs)²) + kap² in the resonance condition equals kz² − (2·gs·ky + gs² − kap²). It is independent of kx and vanishes on the parabola kz² = 2·gs·ky + gs² − kap². -/
theorem resonance_mismatch_eq_parabola_mismatch (kx ky kz gs kap : ℝ) (hkx : 0 < kx) (hky : 0 < ky) (hkz : 0 < kz) (hgs : 0 < gs)
    (hkap : 0 < kap) :
    kx ^ 2 + ky ^ 2 + kz ^ 2 - (kx ^ 2 + (ky + gs) ^ 2) + kap ^ 2 = kz ^ 2 - (2 * gs * ky + gs ^ 2 - kap ^ 2) := by
  ring

/-- The resonance parabola kz² = 2·gs·ky + gs² − kap² is the emergence parabola kz² = 2·gs·ky + gs² translated by kap²/(2·gs) towards positive ky. -/
theorem resonance_parabola_is_shifted_emergence_parabola (ky gs kap : ℝ) (hky : 0 < ky) (hgs : 0 < gs) (hkap : 0 < kap) :
    2 * gs * ky + gs ^ 2 - kap ^ 2 = 2 * gs * (ky - kap ^ 2 / (2 * gs)) + gs ^ 2 := by
  field_simp
  ring

/-- The logarithmic derivative of ħck = √(Es(Es + 2Ms)) with respect to the kinetic energy, d ln(ħck)/d ln Es, equals (1 + Es/Ms)/(2 + Es/Ms), that is γ/(γ + 1). -/
theorem log_derivative_of_wavenumber_with_energy (Es Ms : ℝ) (hEs : 0 < Es) (hMs : 0 < Ms) :
    Es * deriv (fun Es ↦ log (√(Es * (Es + 2 * Ms)))) Es = (1 + Es / Ms) / (2 + Es / Ms) := by
  have hder : HasDerivAt (fun Es ↦ log (√(Es * (Es + 2 * Ms)))) _ Es :=
    (((hasDerivAt_id' _).fun_mul ((hasDerivAt_id' _).add_const (2 * Ms))).sqrt (by positivity)).log (by positivity)
  rw [hder.deriv]
  field_simp
  rw [Real.sq_sqrt (by positivity)]
  ring

/-- The logarithmic derivative of the Lorentz factor with respect to the kinetic energy, d ln γ/d ln Es, equals (Es/Ms)/(1 + Es/Ms), that is (γ − 1)/γ. -/
theorem log_derivative_of_lorentz_factor_with_energy (Es Ms : ℝ) (hEs : 0 < Es) (hMs : 0 < Ms) :
    Es * deriv (fun Es ↦ log (1 + Es / Ms)) Es = Es / Ms / (1 + Es / Ms) := by
  have hder : HasDerivAt (fun Es ↦ log (1 + Es / Ms)) _ Es :=
    (((hasDerivAt_id' _).div_const Ms).const_add 1).log (by positivity)
  rw [hder.deriv]
  ring

end SurfaceStateResonanceInGlancingElectron
